import Mathlib

/-!
# Crossover width between two metals in narrow lines

Lines of width w are made of metal A or metal B. Each has the resistivity ρ₀(1 + kλ/w), with bulk resistivity ρ₀, mean free path λ and a dimensionless scattering constant k that is the same for both metals. B has the higher bulk resistivity.

The mean free paths of A and B are a and b. The ratio of the bulk resistivities, B to A, is r, and p = rb/a is the ratio of the products ρ₀λ, B to A. With u = ka/w, the ratio of the line resistivities, B to A, is (r + pu)/(1 + u).

The crossover width, at which the two lines have equal resistivity, is k(a − rb)/(r − 1), where this is positive. Further symbols are d = r − 1, L = a/b − 1 and y = a/b − r.
-/

open Real

namespace CrossoverWidthBetweenTwoMetalsIn

/-- The ratio of the line resistivities, B to A, differs from 1 by (r − 1 − (1 − p)u)/(1 + u). -/
theorem line_resistivity_ratio_sub_one (r p u : ℝ) (hr : 0 < r) (hp : 0 < p) (hu : 0 < u) :
    (r + p * u) / (1 + u) - 1 = (r - 1 - (1 - p) * u) / (1 + u) := by
  field_simp
  ring

/-- The derivative of the line resistivity ratio with respect to u is −(r − p) at u = 0. -/
theorem deriv_line_resistivity_ratio_at_zero (r p : ℝ) (hr : 0 < r) (hp : 0 < p) :
    deriv (fun u ↦ (r + p * u) / (1 + u)) 0 = -(r - p) := by
  have hder : HasDerivAt (fun u ↦ (r + p * u) / (1 + u)) _ 0 :=
    (((hasDerivAt_id' _).const_mul p).const_add r).fun_div ((hasDerivAt_id' _).const_add 1) (by positivity)
  rw [hder.deriv]
  ring

/-- The line resistivity ratio equals the bulk ratio r with the correction −(r − p)u and the exact remainder (r − p)u²/(1 + u). -/
theorem line_resistivity_ratio_wide_line_form (r p u : ℝ) (hr : 0 < r) (hp : 0 < p) (hu : 0 < u) :
    (r + p * u) / (1 + u) = r - (r - p) * u + (r - p) * u ^ 2 / (1 + u) := by
  field_simp
  ring

/-- The line resistivity ratio equals p with the correction (r − p)/u and the exact remainder −(r − p)/(u(1 + u)). -/
theorem line_resistivity_ratio_narrow_line_form (r p u : ℝ) (hr : 0 < r) (hp : 0 < p) (hu : 0 < u) :
    (r + p * u) / (1 + u) = p + (r - p) / u - (r - p) / (u * (1 + u)) := by
  field_simp
  ring

/-- The crossover width, written with r = 1 + d, is the sum of k(a − b)/d and the term −kb, which does not depend on d. -/
theorem crossover_width_split_by_bulk_resistivity_excess (k a b d : ℝ) (hk : 0 < k) (ha : 0 < a) (hb : 0 < b) (hd : 0 < d) :
    k * (a - (1 + d) * b) / d = k * (a - b) / d - k * b := by
  field_simp
  ring

/-- At fixed mean free paths, the derivative of the crossover width with respect to y is kb/L at y = 0, where r equals a/b. -/
theorem deriv_crossover_width_at_upper_limit_of_bulk_ratio (k b L : ℝ) (hk : 0 < k) (hb : 0 < b) (hL : 0 < L) (hne : L - 0 ≠ 0) :
    deriv (fun y ↦ k * (b * (1 + L) - (1 + L - y) * b) / (L - y)) 0 = k * b / L := by
  have hder : HasDerivAt (fun y ↦ k * (b * (1 + L) - (1 + L - y) * b) / (L - y)) _ 0 :=
    (((((hasDerivAt_id' _).const_sub (1 + L)).mul_const b).const_sub (b * (1 + L))).const_mul k).fun_div ((hasDerivAt_id' _).const_sub L) (by positivity)
  rw [hder.deriv]
  field_simp
  ring

end CrossoverWidthBetweenTwoMetalsIn
